import Mathlib

/-!
# Reaction-limited oxidation of antimony-doped silicon

A silicon wafer with antimony near its surface oxidises at a rate set by the silicon at the interface with the oxide. Silicon at depth x below the original surface has the fixed rate kk·(1 + q·exp(−x/ell)). Here kk is the growth rate of oxide thickness on undoped silicon, q the fractional rate enhancement at the surface, and ell the decay length of the enhancement. Each unit of oxide thickness consumes a thickness bb of silicon.

The oxide thickness grown by time t is X = (ell/bb)·log((1 + q)·exp(bb·kk·t/ell) − q). The dimensionless time is z = bb·kk·t/ell, and the substitution u = exp(bb·X/ell) turns the growth law into a linear equation, with u = (1 + q)·exp(z) − q.
-/

open Real

namespace ReactionLimitedOxidationOfAntimonyDoped

/-- The formula for the grown oxide thickness X gives zero at time t = 0. -/
theorem oxide_thickness_at_time_zero (q ell bb kk : ℝ) (hq : 0 < q) (hell : 0 < ell) (hbb : 0 < bb) (hkk : 0 < kk) :
    ell / bb * log ((1 + q) * exp (bb * kk * 0 / ell) - q) = 0 := by
  norm_num

/-- The function u = (1 + q)·exp(z) − q satisfies the linearised growth law du/dz = u + q at every dimensionless time z > 0. -/
theorem linearised_growth_law_solution (z q : ℝ) (hz : 0 < z) (hq : 0 < q) :
    deriv (fun z ↦ (1 + q) * exp z - q) z = (1 + q) * exp z - q + q := by
  have hder : HasDerivAt (fun z ↦ (1 + q) * exp z - q) _ z :=
    ((hasDerivAt_id' _).exp.const_mul (1 + q)).sub_const q
  rw [hder.deriv]
  ring

end ReactionLimitedOxidationOfAntimonyDoped
